import Mathlib

/-!
# Sensitivity of a dead layer's inferred permittivity-to-thickness ratio to two capacitance readings

Two capacitors each hold a ferroelectric film in series with a dielectric dead layer. The dead layers are identical, and the films differ only in their thicknesses x1 and x2. Both films are unpolarised and at the same temperature. The readings y1 and y2 are the vacuum-equivalent thicknesses ε₀A/C of the two whole capacitors, where C is the small-signal capacitance at zero bias and A the electrode area. The straight line through the points (x1, y1) and (x2, y2) has the intercept qS = (x2·y1 − x1·y2)/(x2 − x1) at zero film thickness. In this series model, qS is the dead layer's thickness divided by its relative permittivity, so 1/qS is the ratio of relative permittivity to thickness. Thicknesses and readings are positive, x1 and x2 differ, and qS is not zero.
-/

open Real

namespace SensitivityOfADeadLayerS

/-- The derivative of the dead layer's permittivity-to-thickness ratio 1/qS with respect to the reading y1, divided by that ratio, is −x2/(qS·(x2 − x1)). -/
theorem relative_deriv_permittivity_thickness_ratio_first_reading (x1 x2 y1 y2 qS : ℝ) (hx1 : 0 < x1) (hx2 : 0 < x2) (hy1 : 0 < y1) (hy2 : 0 < y2)
    (hne : x2 - x1 ≠ 0) (hne1 : (x2 * y1 - x1 * y2) / (x2 - x1) ≠ 0)
    (hne2 : qS * (x2 - x1) ≠ 0) (eqS : qS = (x2 * y1 - x1 * y2) / (x2 - x1)) :
    deriv (fun y1 ↦ 1 / ((x2 * y1 - x1 * y2) / (x2 - x1))) y1 * qS = (-x2) / (qS * (x2 - x1)) := by
  subst eqS
  have hder : HasDerivAt (fun y1 ↦ 1 / ((x2 * y1 - x1 * y2) / (x2 - x1))) _ y1 :=
    (hasDerivAt_const _ 1).fun_div ((((hasDerivAt_id' _).const_mul x2).sub_const (x1 * y2)).div_const (x2 - x1)) hne1
  rw [hder.deriv]
  field_simp
  ring

/-- The derivative of the dead layer's permittivity-to-thickness ratio 1/qS with respect to the reading y2, divided by that ratio, is x1/(qS·(x2 − x1)). -/
theorem relative_deriv_permittivity_thickness_ratio_second_reading (x1 x2 y1 y2 qS : ℝ) (hx1 : 0 < x1) (hx2 : 0 < x2) (hy1 : 0 < y1) (hy2 : 0 < y2)
    (hne : x2 - x1 ≠ 0) (hne1 : (x2 * y1 - x1 * y2) / (x2 - x1) ≠ 0)
    (hne2 : qS * (x2 - x1) ≠ 0) (eqS : qS = (x2 * y1 - x1 * y2) / (x2 - x1)) :
    deriv (fun y2 ↦ 1 / ((x2 * y1 - x1 * y2) / (x2 - x1))) y2 * qS = x1 / (qS * (x2 - x1)) := by
  subst eqS
  have hder : HasDerivAt (fun y2 ↦ 1 / ((x2 * y1 - x1 * y2) / (x2 - x1))) _ y2 :=
    (hasDerivAt_const _ 1).fun_div ((((hasDerivAt_id' _).const_mul x1).const_sub (x2 * y1)).div_const (x2 - x1)) hne1
  rw [hder.deriv]
  field_simp
  ring

end SensitivityOfADeadLayerS
